import Mathlib

/-!
# Stretching frequencies of a linear symmetric Y–X–Y molecule

A linear symmetric molecule Y–X–Y, such as CS₂, is modelled as three point masses with harmonic forces. The central atom has mass mx and each end atom has mass my. For bond extensions Δr₁ and Δr₂, the stretching energy is ½·k·(Δr₁² + Δr₂²) + kk·Δr₁·Δr₂, where k is the stretching constant and kk the stretch–stretch coupling. The masses, k and kk are taken to be positive.

The squared angular frequencies enter as premises: L1 = (k + kk)/my for the symmetric stretch and L3 = (k − kk)(1/my + 2/mx) for the antisymmetric stretch. The quantity ws = (2/mx)/(1/my + 2/mx) is the central atom's fraction of the kinetic energy in the antisymmetric stretch. Derivatives with respect to one mass hold the other mass and the force constants fixed; varying my changes both end masses together.
-/

open Real

namespace StretchingFrequenciesOfALinearSymmetric

/-- The squared frequency of the antisymmetric stretch divided by that of the symmetric stretch is (k − kk)/(k + kk) times the mass factor 1 + 2·my/mx. -/
theorem ratio_of_squared_stretching_frequencies (mx my k kk L1 L3 : ℝ) (hmx : 0 < mx) (hmy : 0 < my) (hk : 0 < k) (hkk : 0 < kk)
    (eL1 : L1 = (k + kk) / my) (eL3 : L3 = (k - kk) * (1 / my + 2 / mx)) :
    L3 / L1 = (k - kk) / (k + kk) * (1 + 2 * my / mx) := by
  subst eL3 eL1
  field_simp

/-- The squared angular frequency L3 of the antisymmetric stretch varies with the central mass according to (mx/2)·∂L3/∂mx = −(ws/2)·L3, where ws is the central atom's share of the kinetic energy. -/
theorem antisymmetric_stretch_sensitivity_to_central_mass (mx my k kk L3 ws : ℝ) (hmx : 0 < mx) (hmy : 0 < my) (hk : 0 < k) (hkk : 0 < kk)
    (eL3 : L3 = (k - kk) * (1 / my + 2 / mx)) (ews : ws = 2 / mx / (1 / my + 2 / mx)) :
    mx * deriv (fun mx ↦ (k - kk) * (1 / my + 2 / mx)) mx / 2 = (-ws) * L3 / 2 := by
  subst ews eL3
  have hder : HasDerivAt (fun mx ↦ (k - kk) * (1 / my + 2 / mx)) _ mx :=
    (((hasDerivAt_const _ 2).fun_div (hasDerivAt_id' _) (by positivity)).const_add (1 / my)).const_mul (k - kk)
  rw [hder.deriv]
  field_simp
  ring

/-- When both end masses vary together, the squared angular frequency L3 of the antisymmetric stretch obeys (my/2)·∂L3/∂my = −((1 − ws)/2)·L3, where 1 − ws is the two end atoms' share of the kinetic energy. -/
theorem antisymmetric_stretch_sensitivity_to_end_masses (mx my k kk L3 ws : ℝ) (hmx : 0 < mx) (hmy : 0 < my) (hk : 0 < k) (hkk : 0 < kk)
    (eL3 : L3 = (k - kk) * (1 / my + 2 / mx)) (ews : ws = 2 / mx / (1 / my + 2 / mx)) :
    my * deriv (fun my ↦ (k - kk) * (1 / my + 2 / mx)) my / 2 = (-(1 - ws)) * L3 / 2 := by
  subst ews eL3
  have hder : HasDerivAt (fun my ↦ (k - kk) * (1 / my + 2 / mx)) _ my :=
    (((hasDerivAt_const _ 1).fun_div (hasDerivAt_id' _) (by positivity)).add_const (2 / mx)).const_mul (k - kk)
  rw [hder.deriv]
  field_simp
  ring

end StretchingFrequenciesOfALinearSymmetric
